import Mathlib

/-!
# Darcy flow in an evaporating disc-shaped wick fed from its rim

A flat circular wick of radius aa and thickness tt, saturated with liquid, is fed at its rim and evaporates uniformly from its top surface. The flow is steady and follows Darcy's law without gravity; the base is impermeable, and the inflow speed is the same at every height of the rim. All heat goes into evaporation.

The wick has permeability kk. The liquid has viscosity vis, density dens and latent heat lat per unit mass; flux is the heat flux per unit of base area. Velocities are volume flows per unit of total cross-section. At distance rr from the axis and height zz above the base, the liquid pressure is, up to a constant, slope · (rr² − 2 zz²), with slope = vis · flux / (4 · kk · dens · lat · tt). The inward speed at the rim is flux · aa / (2 · dens · lat · tt).
-/

open Real

namespace DarcyFlowInAnEvaporatingDisc

/-- For the given pressure field, the upward Darcy velocity at the top surface is flux / (dens · lat), the volume of liquid evaporating per unit area and time. -/
theorem darcy_velocity_at_top_eq_evaporation_rate (rr tt kk vis dens lat flux : ℝ) (hrr : 0 < rr) (htt : 0 < tt) (hkk : 0 < kk)
    (hvis : 0 < vis) (hdens : 0 < dens) (hlat : 0 < lat) (hflux : 0 < flux) :
    (-(kk / vis)) * deriv (fun zz ↦ vis * flux / (4 * kk * dens * lat * tt) * (rr ^ 2 - 2 * zz ^ 2)) tt = flux / (dens * lat) := by
  have hder : HasDerivAt (fun zz ↦ vis * flux / (4 * kk * dens * lat * tt) * (rr ^ 2 - 2 * zz ^ 2)) _ tt :=
    ((((hasDerivAt_id' _).fun_pow 2).const_mul 2).const_sub (rr ^ 2)).const_mul (vis * flux / (4 * kk * dens * lat * tt))
  rw [hder.deriv]
  field_simp
  ring

/-- If the liquid kept its rim speed over the whole distance aa to the centre, the Darcy pressure drop would be 2 · slope · aa², twice the difference slope · aa² that the pressure field gives between rim and centre at equal height. -/
theorem pressure_drop_at_constant_rim_speed (aa tt kk vis dens lat flux slope : ℝ) (haa : 0 < aa) (htt : 0 < tt) (hkk : 0 < kk)
    (hvis : 0 < vis) (hdens : 0 < dens) (hlat : 0 < lat) (hflux : 0 < flux)
    (eslope : slope = vis * flux / (4 * kk * dens * lat * tt)) :
    vis / kk * (flux * aa / (2 * dens * lat * tt)) * aa = 2 * slope * aa ^ 2 := by
  subst eslope
  ring

end DarcyFlowInAnEvaporatingDisc
